import Mathlib

/-!
# Stark level crossing and barrier gap of a Rydberg electron

A Rydberg electron with zero quantum defect, bound to a singly charged ion, is in a homogeneous electric field of strength F. Its orbital angular momentum has projection 0 on the field axis. Level energies are taken to first order in F, and atomic units are used.

n is the principal quantum number, and Fc is the field strength at which the highest Stark component of shell n meets the lowest one of shell n + 1.

With z along the force on the electron, the motion separates in the parabolic coordinates ξ = r + z and η = r − z. The electron escapes along ξ, over a barrier at −2p√F, where the term 1/(4ξ²) is neglected. p is the square root of the share of the unit nuclear charge that belongs to the ξ motion, kept at its field-free value, and s = n²√F.
-/

open Real

namespace StarkLevelCrossingAndBarrierGap

/-- At the field strength Fc = (2n + 1)/(6n⁴(n + 1)²), the upward shift of the highest component of shell n and the downward shift of the lowest component of shell n + 1 add up to the zero-field energy gap between the two shells. -/
theorem stark_shifts_close_shell_gap_at_crossing_field (n Fc : ℝ) (hn : 0 < n) (eFc : Fc = (2 * n + 1) / (6 * n ^ 4 * (n + 1) ^ 2)) :
    3 / 2 * Fc * (n * (n - 1) + (n + 1) * n) = (1 / n ^ 2 - 1 / (n + 1) ^ 2) / 2 := by
  subst eFc
  field_simp
  ring

/-- The barrier energy minus the level energy, multiplied by 2n², equals 6(sp − 1/3)² plus 1/3 − 3s², a remainder that does not depend on p. -/
theorem barrier_minus_level_energy_complete_square (s p : ℝ) (hs : 0 < s) (hp : 0 < p) :
    1 + 3 * (2 * p ^ 2 - 1) * s ^ 2 - 4 * p * s = 6 * (s * p - 1 / 3) ^ 2 + 1 / 3 - 3 * s ^ 2 := by
  ring

end StarkLevelCrossingAndBarrierGap
